import Mathlib

/-!
# Dependence of guided-mode backscattering on the correlation length of width noise in a shallow rib

A long, shallow, lossless silicon rib guides a single mode with propagation constant β. Its width error is stationary, has zero mean, and has correlation σ² exp(−|ζ|/Lc) at separation ζ along the rib, where σ is the rms width error and Lc the correlation length. In a scalar wave model, to first order in the wall displacements, the mean fraction of power returned in the guided mode per unit length is

r = g²σ² · 2Lc/(1 + 4β²Lc²),

where g = dβ/dw is the slope of β with the rib width w. This formula is the premise. The theorems concern its factor r/(g²σ²) = 2Lc/(1 + 4β²Lc²). In them, b is the propagation constant β, and y = 2βLc is the dimensionless correlation length, so y/(2b) is Lc. Both b and y are positive.
-/

open Real

namespace DependenceOfGuidedModeBackscatteringOn

/-- With the correlation length written as Lc = y/(2β), the backscattering factor 2Lc/(1 + 4β²Lc²) equals y/(β(1 + y²)). -/
theorem backscatter_factor_in_dimensionless_correlation_length (b y : ℝ) (hb : 0 < b) (hy : 0 < y) :
    2 * (y / (2 * b)) / (1 + 4 * b ^ 2 * (y / (2 * b)) ^ 2) = y / (b * (1 + y ^ 2)) := by
  field_simp
  ring

/-- At the correlation length Lc = 1/(2β), the backscattering factor 2Lc/(1 + 4β²Lc²) equals 1/(2β). -/
theorem backscatter_factor_at_correlation_length_one_over_two_beta (b : ℝ) (hb : 0 < b) :
    2 * (1 / (2 * b)) / (1 + 4 * b ^ 2 * (1 / (2 * b)) ^ 2) = 1 / (2 * b) := by
  field_simp
  ring

end DependenceOfGuidedModeBackscatteringOn
